import Mathlib

/-!
# Maximum propene yield in propyne hydrogenation on a single shared site

In a closed isothermal reactor, propyne (A) is hydrogenated to propene (B), and B to propane. Identical, independent catalyst sites are empty or hold one A or one B. Both steps are irreversible and first-order, and the site probabilities are stationary. The gas starts without B or propane.

For A and B, aA and aB are the adsorption rate constants, dA and dB the desorption rate constants. The hydrogenation rate constants are q1 for adsorbed A and q2 for adsorbed B. KAs = aA/(dA + q1) is the probability ratio of A-holding to empty sites, per pressure of A; KBs = aB/dB is the adsorption equilibrium constant of B.

ss, also written f, is the desorption probability dB/(dB + q2) of adsorbed B. cs, also written g, is the coefficient in −dp_B/dp_A = ss − cs·p_B/p_A. The yield is p_B over the initial p_A; x is the remaining fraction of A at its maximum.
-/

open Real

namespace MaximumPropeneYieldInPropyneHydrogenation

/-- The coefficient cs = ss·q2·KBs/(q1·KAs) can also be written as (1 − ss)·aB/(q1·KAs). -/
theorem readsorption_coefficient_from_desorption_probability (aA dA q1 aB dB q2 KAs KBs ss cs : ℝ) (haA : 0 < aA) (hdA : 0 < dA) (hq1 : 0 < q1)
    (haB : 0 < aB) (hdB : 0 < dB) (hq2 : 0 < q2) (eKAs : KAs = aA / (dA + q1))
    (eKBs : KBs = aB / dB) (ess : ss = dB / (dB + q2))
    (ecs : cs = ss * q2 * KBs / (q1 * KAs)) :
    cs = (1 - ss) * aB / (q1 * KAs) := by
  subst ecs ess eKBs eKAs
  field_simp
  ring

/-- With x/g in place of x^g, the yield formula f/(1 − g)·(x^g − x) simplifies to f·x/g, for g ≠ 1. -/
theorem yield_formula_at_stationary_point (x g f : ℝ) (hx : 0 < x) (hg : 0 < g) (hf : 0 < f) (hne : 1 - g ≠ 0) :
    f / (1 - g) * (x / g - x) = f * x / g := by
  field_simp

/-- The exponent 1/(1 − g) in the remaining propyne fraction g^(1/(1 − g)), lowered by one, equals the exponent g/(1 − g) in the maximum yield f·g^(g/(1 − g)). -/
theorem maximum_yield_exponent (g : ℝ) (hg : 0 < g) (hne : 1 - g ≠ 0) :
    1 / (1 - g) - 1 = g / (1 - g) := by
  field_simp
  ring

/-- The derivative with respect to g of g·ln g/(1 − g), the logarithm of the maximum yield divided by f, is (ln g + 1 − g)/(1 − g)² for positive g ≠ 1. -/
theorem deriv_log_maximum_yield_ratio (g : ℝ) (hg : 0 < g) (hne : 1 - g ≠ 0) (hne1 : (1 - g) ^ 2 ≠ 0) :
    deriv (fun g ↦ g * log g / (1 - g)) g = (log g + 1 - g) / (1 - g) ^ 2 := by
  have hder : HasDerivAt (fun g ↦ g * log g / (1 - g)) _ g :=
    ((hasDerivAt_id' _).fun_mul ((hasDerivAt_id' _).log (by positivity))).fun_div ((hasDerivAt_id' _).const_sub 1) hne
  rw [hder.deriv]
  field_simp
  ring

end MaximumPropeneYieldInPropyneHydrogenation
